import Mathlib

/-!
# Deposition rate in sputtering with metal-ion return

In steady-state sputtering, some of the sputtered metal atoms are ionised and return to the target. The total ion flux onto the target (gas plus metal ions) is fixed, and the same share of escaping metal reaches the substrate with and without return. The yields yg and ys are the constant numbers of atoms sputtered per gas ion and per returning metal ion. Of the sputtered atoms, a fraction a is ionised, and a fraction b of these ions returns and sticks; x = a·b is the returning fraction of all sputtered atoms. The deposition rate relative to that without return is R = (1 − x)/(1 + x(yg − ys)), or R = (1 − x)/(1 − d·x) with the yield difference d = ys − yg, taken as positive where d appears. Denominators are nonzero.
-/

open Real

namespace DepositionRateInSputteringWithMetal

/-- The derivative of the relative deposition rate with respect to the returning fraction x, at fixed yield difference d, is −(1 − d)/(1 − d·x)². -/
theorem deriv_relative_rate_returning_fraction (x d : ℝ) (hx : 0 < x) (hd : 0 < d) (hne : 1 - d * x ≠ 0) (hne1 : (1 - d * x) ^ 2 ≠ 0) :
    deriv (fun x ↦ (1 - x) / (1 - d * x)) x = (-(1 - d)) / (1 - d * x) ^ 2 := by
  have hder : HasDerivAt (fun x ↦ (1 - x) / (1 - d * x)) _ x :=
    ((hasDerivAt_id' _).const_sub 1).fun_div (((hasDerivAt_id' _).const_mul d).const_sub 1) hne
  rw [hder.deriv]
  ring

/-- At x = 0, where no metal returns, the derivative of the relative deposition rate with respect to the returning fraction is −(1 − d). -/
theorem deriv_relative_rate_at_zero_return (d : ℝ) (hd : 0 < d) (hne : 1 - d * 0 ≠ 0) :
    deriv (fun x ↦ (1 - x) / (1 - d * x)) 0 = -(1 - d) := by
  have hder : HasDerivAt (fun x ↦ (1 - x) / (1 - d * x)) _ 0 :=
    ((hasDerivAt_id' _).const_sub 1).fun_div (((hasDerivAt_id' _).const_mul d).const_sub 1) (by positivity)
  rw [hder.deriv]
  ring

/-- At a = 1, where all sputtered atoms are ionised, the derivative of the relative deposition rate with respect to the ionised fraction a, at fixed b, is −(1 − d)·b/(1 − d·b)². -/
theorem deriv_relative_rate_ionised_fraction_at_full_ionisation (d b : ℝ) (hd : 0 < d) (hb : 0 < b) (hne : 1 - d * 1 * b ≠ 0)
    (hne1 : (1 - d * b) ^ 2 ≠ 0) :
    deriv (fun a ↦ (1 - a * b) / (1 - d * a * b)) 1 = (-(1 - d)) * b / (1 - d * b) ^ 2 := by
  have hder : HasDerivAt (fun a ↦ (1 - a * b) / (1 - d * a * b)) _ 1 :=
    (((hasDerivAt_id' _).mul_const b).const_sub 1).fun_div ((((hasDerivAt_id' _).const_mul d).mul_const b).const_sub 1) (by positivity)
  rw [hder.deriv]
  ring

/-- At x = 1, where all sputtered metal returns, the derivative of the relative deposition rate with respect to the returning fraction is −1/(1 − d). -/
theorem deriv_relative_rate_at_full_return (d : ℝ) (hd : 0 < d) (hne : 1 - d * 1 ≠ 0) (hne1 : 1 - d ≠ 0) :
    deriv (fun x ↦ (1 - x) / (1 - d * x)) 1 = (-1) / (1 - d) := by
  have hder : HasDerivAt (fun x ↦ (1 - x) / (1 - d * x)) _ 1 :=
    ((hasDerivAt_id' _).const_sub 1).fun_div (((hasDerivAt_id' _).const_mul d).const_sub 1) (by positivity)
  rw [hder.deriv]
  field_simp
  ring

/-- At x = 1/ys, where the gas-ion flux vanishes and metal ions make up the whole ion flux, the relative deposition rate is (ys − 1)/yg. -/
theorem relative_rate_at_zero_gas_ion_flux (yg ys : ℝ) (hyg : 0 < yg) (hys : 0 < ys) (hne : 1 + 1 / ys * (yg - ys) ≠ 0) :
    (1 - 1 / ys) / (1 + 1 / ys * (yg - ys)) = (ys - 1) / yg := by
  grind

/-- The derivative of the relative deposition rate with respect to the gas-ion yield, taken at yg = 0 with x and ys fixed, is −x(1 − x)/(1 − x·ys)². -/
theorem deriv_relative_rate_gas_yield_at_zero (x ys : ℝ) (hx : 0 < x) (hys : 0 < ys) (hne : 1 + x * (0 - ys) ≠ 0)
    (hne1 : (1 - x * ys) ^ 2 ≠ 0) :
    deriv (fun yg ↦ (1 - x) / (1 + x * (yg - ys))) 0 = (-x) * (1 - x) / (1 - x * ys) ^ 2 := by
  have hder : HasDerivAt (fun yg ↦ (1 - x) / (1 + x * (yg - ys))) _ 0 :=
    (hasDerivAt_const _ (1 - x)).fun_div ((((hasDerivAt_id' _).sub_const ys).const_mul x).const_add 1) (by positivity)
  rw [hder.deriv]
  ring

/-- The derivative of the relative deposition rate with respect to the metal-ion yield, taken at ys = 0 with x and yg fixed, is x(1 − x)/(1 + x·yg)². -/
theorem deriv_relative_rate_metal_yield_at_zero (x yg : ℝ) (hx : 0 < x) (hyg : 0 < yg) (hne : 1 + x * (yg - 0) ≠ 0) :
    deriv (fun ys ↦ (1 - x) / (1 + x * (yg - ys))) 0 = x * (1 - x) / (1 + x * yg) ^ 2 := by
  have hder : HasDerivAt (fun ys ↦ (1 - x) / (1 + x * (yg - ys))) _ 0 :=
    (hasDerivAt_const _ (1 - x)).fun_div ((((hasDerivAt_id' _).const_sub yg).const_mul x).const_add 1) (by positivity)
  rw [hder.deriv]
  ring

end DepositionRateInSputteringWithMetal
